import Mathlib

/-!
# Altitude gain of the neutron flux and counting variance in soft-error tests

Neutrons from the atmosphere cause soft errors in electronic devices, and their flux grows with altitude. The air is an isothermal ideal gas in hydrostatic balance, with sea-level pressure P, pressure scale height Hs and constant gravitational acceleration gs. Heights above sea level are z in the pressure profile and y for the test site. The flux falls exponentially with the air mass per area overhead, with attenuation depth Ls (a mass per area). The altitude gain is the flux at y divided by that at sea level, and its logarithm is P/(gs·Ls)·(1 − exp(−y/Hs)).

A test run gives u1 errors in v1 device-hours, and a background run without neutrons u2 errors in v2 device-hours. The flux at the test site is f times the reference flux, so the neutron error rate at the reference is estimated as (u1/v1 − u2/v2)/f. The counts are independent and Poisson distributed, with variances estimated by u1 and u2.
-/

open Real

namespace AltitudeGainOfTheNeutronFlux

/-- The derivative of the pressure P·exp(−z/Hs) with respect to height is minus the pressure divided by the scale height. -/
theorem deriv_isothermal_pressure_wrt_height (z P Hs : ℝ) (hz : 0 < z) (hP : 0 < P) (hHs : 0 < Hs) :
    deriv (fun z ↦ P * exp ((-z) / Hs)) z = (-P) * exp ((-z) / Hs) / Hs := by
  have hder : HasDerivAt (fun z ↦ P * exp ((-z) / Hs)) _ z :=
    ((hasDerivAt_id' _).fun_neg.div_const Hs).exp.const_mul P
  rw [hder.deriv]
  ring

/-- The squared derivatives of the estimated reference error rate with respect to the two counts, each multiplied by its count, add up to (u1/v1² + u2/v2²)/f². This sum is the estimated counting variance of the rate. -/
theorem counting_variance_of_reference_error_rate (u1 u2 v1 v2 f : ℝ) (hu1 : 0 < u1) (hu2 : 0 < u2) (hv1 : 0 < v1) (hv2 : 0 < v2)
    (hf : 0 < f) :
    (deriv (fun u1 ↦ (u1 / v1 - u2 / v2) / f) u1) ^ 2 * u1 + (deriv (fun u2 ↦ (u1 / v1 - u2 / v2) / f) u2) ^ 2 * u2 = (u1 / v1 ^ 2 + u2 / v2 ^ 2) / f ^ 2 := by
  have hder1 : HasDerivAt (fun u1 ↦ (u1 / v1 - u2 / v2) / f) _ u1 :=
    (((hasDerivAt_id' _).div_const v1).sub_const (u2 / v2)).div_const f
  have hder2 : HasDerivAt (fun u2 ↦ (u1 / v1 - u2 / v2) / f) _ u2 :=
    (((hasDerivAt_id' _).div_const v2).const_sub (u1 / v1)).div_const f
  rw [hder1.deriv, hder2.deriv]
  ring

/-- The attenuation depth times the derivative of the logarithmic altitude gain with respect to it equals minus the logarithmic altitude gain. -/
theorem log_altitude_gain_sensitivity_to_attenuation_depth (y P gs Hs Ls : ℝ) (hy : 0 < y) (hP : 0 < P) (hgs : 0 < gs) (hHs : 0 < Hs) (hLs : 0 < Ls) :
    Ls * deriv (fun Ls ↦ P / (gs * Ls) * (1 - exp ((-y) / Hs))) Ls = (-P) / (gs * Ls) * (1 - exp ((-y) / Hs)) := by
  have hder : HasDerivAt (fun Ls ↦ P / (gs * Ls) * (1 - exp ((-y) / Hs))) _ Ls :=
    ((hasDerivAt_const _ P).fun_div ((hasDerivAt_id' _).const_mul gs) (by positivity)).mul_const (1 - exp ((-y) / Hs))
  rw [hder.deriv]
  field_simp
  ring

/-- At fixed sea-level pressure, the scale height times the derivative of the logarithmic altitude gain with respect to it equals −P/(gs·Ls)·(y/Hs)·exp(−y/Hs). -/
theorem log_altitude_gain_sensitivity_to_scale_height (y P gs Hs Ls : ℝ) (hy : 0 < y) (hP : 0 < P) (hgs : 0 < gs) (hHs : 0 < Hs) (hLs : 0 < Ls) :
    Hs * deriv (fun Hs ↦ P / (gs * Ls) * (1 - exp ((-y) / Hs))) Hs = (-P) / (gs * Ls) * y / Hs * exp ((-y) / Hs) := by
  have hder : HasDerivAt (fun Hs ↦ P / (gs * Ls) * (1 - exp ((-y) / Hs))) _ Hs :=
    (((hasDerivAt_const _ (-y)).fun_div (hasDerivAt_id' _) (by positivity)).exp.const_sub 1).const_mul (P / (gs * Ls))
  rw [hder.deriv]
  field_simp
  ring

end AltitudeGainOfTheNeutronFlux
